import Mathlib

/-!
# Thermal diffuse scattering correction to integrated Bragg intensities

A scan over a small sphere around a reciprocal lattice vector G collects one-phonon diffuse scattering along with the Bragg peak. For kinematic scattering by a harmonic isotropic or cubic Bravais crystal with classically excited sound waves, the observed intensity is I_Bragg(1 + α), with α = k_B T G² q_m K/(2π²). Here kTs is the thermal energy k_B T, qs is the sphere's radius q_m, and ss is s = sin θ/λ = |G|/(4π), for Bragg angle θ and wavelength λ. Ks is the mean elastic compliance K, one third of the direction-averaged trace of the inverse Christoffel matrix.

A11 and A44 are the elastic constants C₁₁ and C₄₄. Under elastic isotropy, C₁₁ − C₁₂ − 2C₄₄ = 0, the Christoffel matrix has determinant C₁₁C₄₄², and its principal 2 × 2 minors sum to C₄₄(2C₁₁ + C₄₄). This sum divided by the determinant is the trace of the inverse.
-/

open Real

namespace ThermalDiffuseScatteringCorrectionToIntegrated

/-- With |G| = 4πs, the thermal diffuse scattering correction k_B T G² q_m K/(2π²) equals 8 k_B T q_m K s², for positive k_B T, q_m, K and s. -/
theorem tds_correction_in_terms_of_sin_theta_over_lambda (qs kTs ss Ks : ℝ) (hqs : 0 < qs) (hkTs : 0 < kTs) (hss : 0 < ss) (hKs : 0 < Ks) :
    kTs * (4 * π * ss) ^ 2 * qs * Ks / (2 * π ^ 2) = 8 * kTs * qs * Ks * ss ^ 2 := by
  field_simp
  ring

/-- For positive C₁₁ and C₄₄, the ratio C₄₄(2C₁₁ + C₄₄)/(C₁₁C₄₄²), which is the expression for the trace of the inverse Christoffel matrix of an elastically isotropic solid, equals 1/C₁₁ + 2/C₄₄. -/
theorem isotropic_christoffel_minor_sum_over_determinant (A11 A44 : ℝ) (hA11 : 0 < A11) (hA44 : 0 < A44) :
    A44 * (2 * A11 + A44) / (A11 * A44 ^ 2) = 1 / A11 + 2 / A44 := by
  field_simp
  ring

end ThermalDiffuseScatteringCorrectionToIntegrated
